import Mathlib

/-!
# Energies and phase boundaries of ν = 0 graphene

Neutral graphene fills two of four spin–valley states per zeroth-Landau-level orbital. Assume uniform Hartree–Fock states, zero temperature, no Landau-level mixing or sublattice splitting, and contact valley couplings uz = u_z and up = u_⊥. For negative u_⊥, ua = |u_⊥|. The total field B enters through ez = μ_B·B > 0.

Energies per flux quantum are uz (charge-density wave), up (Kekulé), −uz−2·up−2·ez (ferromagnet), and −uz−2·up·x²−2·ez·x for one electron per valley with spins at opposite azimuths and angle θ to the field, x = cos θ. The canted antiferromagnet has x = ez/(2·ua) < 1.

A general state has spin-triplet amplitudes S₊, S₀, S₋ and valley-triplet amplitudes V₊, V₀, V₋. Write ra = |S₊|, rb = |S₋|, rs = |S₀|², w = ra²+rb²+rs, n = |V₊|²+|V₋|², v = |V₀|². Its spin polarisation is m = ra²−rb², and its energy is −(uz+2·up)·w+uz·n+(2·up−uz)·v−2·ez·m.
-/

open Real

namespace EnergiesAndPhaseBoundariesOfGraphene

/-- For u_⊥ = −ua < 0, the derivative of the canted-state energy −uz + 2·ua·x² − 2·ez·x with respect to x vanishes at x = ez/(2·ua). -/
theorem canted_energy_stationary (uz ez ua : ℝ) (hez : 0 < ez) (hua : 0 < ua) :
    deriv (fun x ↦ (-uz) + 2 * ua * x ^ 2 - 2 * ez * x) (ez / (2 * ua)) = 0 := by
  have hder : HasDerivAt (fun x ↦ (-uz) + 2 * ua * x ^ 2 - 2 * ez * x) _ (ez / (2 * ua)) :=
    ((((hasDerivAt_id' _).fun_pow 2).const_mul (2 * ua)).const_add (-uz)).fun_sub ((hasDerivAt_id' _).const_mul (2 * ez))
  rw [hder.deriv]
  grind

/-- At x = ez/(2·ua), the canted-state energy equals −uz − ez²/(2·ua), the energy of the canted antiferromagnet. -/
theorem canted_energy_at_stationary_point (uz ez ua : ℝ) (hez : 0 < ez) (hua : 0 < ua) :
    (-uz) + 2 * ua * (ez / (2 * ua)) ^ 2 - 2 * ez * (ez / (2 * ua)) = (-uz) - ez ^ 2 / (2 * ua) := by
  field_simp
  ring

/-- With m replaced by w, the energy of a general state equals the sum of the ferromagnet, Kekulé and charge-density-wave energies with coefficients w, 2v and n − v respectively. -/
theorem energy_at_m_eq_w_as_weighted_sum_of_phase_energies (uz up ez n v w : ℝ) (hez : 0 < ez) (hn : 0 < n) (hv : 0 < v) (hw : 0 < w) :
    (-(uz + 2 * up)) * w + uz * n + (2 * up - uz) * v - 2 * ez * w = w * ((-uz) - 2 * up - 2 * ez) + 2 * v * up + (n - v) * uz := by
  ring

/-- The spin-triplet weight w and the spin polarisation m satisfy w² − m² − (2|S₊||S₋| + |S₀|²)² = 2|S₀|²(|S₊| − |S₋|)². -/
theorem spin_triplet_weight_polarisation_identity (ra rb rs : ℝ) (hra : 0 < ra) (hrb : 0 < rb) (hrs : 0 < rs) :
    (ra ^ 2 + rb ^ 2 + rs) ^ 2 - (ra ^ 2 - rb ^ 2) ^ 2 - (2 * ra * rb + rs) ^ 2 = 2 * rs * (ra - rb) ^ 2 := by
  ring

/-- On the curve uz = ua − ez²/(2·ua), the energy expression of the canted antiferromagnet equals the Kekulé energy u_⊥ = −ua. -/
theorem canted_energy_eq_kekule_energy_on_boundary (ez ua : ℝ) (hez : 0 < ez) (hua : 0 < ua) :
    (-(ua - ez ^ 2 / (2 * ua))) - ez ^ 2 / (2 * ua) = -ua := by
  ring

/-- On the line uz = −ez − up, the ferromagnet energy equals the charge-density-wave energy uz. -/
theorem ferromagnet_energy_eq_charge_density_wave_energy_on_boundary (up ez : ℝ) (hez : 0 < ez) :
    (-((-ez) - up)) - 2 * up - 2 * ez = (-ez) - up := by
  ring

/-- At u_z = u_⊥ = −ez/2, the ferromagnet energy equals −ez/2, the value of the charge-density-wave and Kekulé energies there. -/
theorem ferromagnet_energy_at_four_phase_point (ez : ℝ) (hez : 0 < ez) :
    (-((-ez) / 2)) - 2 * ((-ez) / 2) - 2 * ez = (-ez) / 2 := by
  ring

/-- At u_z = u_⊥ = −ez/2, so that ua = ez/2, the energy expression of the canted antiferromagnet equals −ez/2. -/
theorem canted_energy_at_four_phase_point (ez : ℝ) (hez : 0 < ez) :
    (-((-ez) / 2)) - ez ^ 2 / (2 * (ez / 2)) = (-ez) / 2 := by
  field_simp
  ring

end EnergiesAndPhaseBoundariesOfGraphene
